import Mathlib

/-!
# Saturation and reflectivity in degenerate four-wave mixing (Abrams–Lind law)

In a thin sample of stationary two-level absorbers, two counterpropagating pumps and a weak probe of the same frequency generate a backward wave. The formulas for the steady-state, rotating-wave population difference wss (ground minus excited) and the Abrams–Lind reflectivity Rsy (backward over probe intensity) are hypotheses.

In SI units, mux is the transition dipole, hb is ħ, e0 is ε₀, cc the speed of light, kk the wavenumber, nn the absorber number density, ll the sample length and jj each pump's intensity. t1 and t2 are the population and coherence relaxation times, dd = (ω−ω₀)·t2 is the detuning, and Omr + i·Omi is the Rabi frequency mux·E/hb for local field amplitude E. asy is the unsaturated line-centre field absorption coefficient, Isy the line-centre saturation intensity, and ssy = jj/Isy and ysy = jj/(Isy·(1+dd²)) are saturation parameters.
-/

open Real

namespace SaturationAndReflectivityInDegenerateFour

/-- The steady-state population difference 1/(1 + (Omr² + Omi²)·t1·t2/(1 + dd²)) equals 1/(1 + J/(Isy·(1 + dd²))). Here J = e0·cc·hb²·(Omr² + Omi²)/(2·mux²) is the intensity of a travelling wave with that Rabi frequency. -/
theorem population_difference_in_terms_of_saturation_intensity (mux hb t1 t2 e0 cc Omr Omi dd Isy wss : ℝ) (hmux : 0 < mux) (hhb : 0 < hb)
    (ht1 : 0 < t1) (ht2 : 0 < t2) (he0 : 0 < e0) (hcc : 0 < cc)
    (hne : 1 + (Omr ^ 2 + Omi ^ 2) * t1 * t2 / (1 + dd ^ 2) ≠ 0) (hne1 : 1 + dd ^ 2 ≠ 0)
    (hne2 : 1 + e0 * cc * hb ^ 2 * (Omr ^ 2 + Omi ^ 2) / (2 * mux ^ 2) / (Isy * (1 + dd ^ 2)) ≠ 0)
    (hne3 : Isy * (1 + dd ^ 2) ≠ 0) (eIsy : Isy = e0 * cc * hb ^ 2 / (2 * mux ^ 2 * t1 * t2))
    (ewss : wss = 1 / (1 + (Omr ^ 2 + Omi ^ 2) * t1 * t2 / (1 + dd ^ 2))) :
    wss = 1 / (1 + e0 * cc * hb ^ 2 * (Omr ^ 2 + Omi ^ 2) / (2 * mux ^ 2) / (Isy * (1 + dd ^ 2))) := by
  subst ewss eIsy
  field_simp

/-- The Abrams–Lind reflectivity 4·(asy·ll)²·ysy²/((1 + dd²)·(1 + 4·ysy)³) equals 4·(asy·ll)²·ssy²/(1 + 4·ssy + dd²)³, a cubed Lorentzian in the detuning at fixed pump intensity. -/
theorem reflectivity_is_cubed_lorentzian_in_detuning (mux hb t1 t2 kk nn ll e0 cc jj dd asy Isy ysy Rsy ssy : ℝ) (hmux : 0 < mux)
    (hhb : 0 < hb) (ht1 : 0 < t1) (ht2 : 0 < t2) (hkk : 0 < kk) (hnn : 0 < nn) (hll : 0 < ll)
    (he0 : 0 < e0) (hcc : 0 < cc) (hjj : 0 < jj) (hne : Isy * (1 + dd ^ 2) ≠ 0)
    (hne1 : (1 + dd ^ 2) * (1 + 4 * ysy) ^ 3 ≠ 0) (hne2 : (1 + 4 * ssy + dd ^ 2) ^ 3 ≠ 0)
    (easy : asy = kk * nn * mux ^ 2 * t2 / (2 * e0 * hb))
    (eIsy : Isy = e0 * cc * hb ^ 2 / (2 * mux ^ 2 * t1 * t2))
    (eysy : ysy = jj / (Isy * (1 + dd ^ 2)))
    (eRsy : Rsy = (asy * ll) ^ 2 * 4 * ysy ^ 2 / ((1 + dd ^ 2) * (1 + 4 * ysy) ^ 3))
    (essy : ssy = jj / Isy) :
    Rsy = (asy * ll) ^ 2 * 4 * ssy ^ 2 / (1 + 4 * ssy + dd ^ 2) ^ 3 := by
  subst essy eRsy eysy eIsy easy
  field_simp
  ring

/-- The low-power expression for the reflectivity, 4·(asy·ll)²·ssy²/(1 + dd²)³, equals 4·kk²·nn²·ll²·mux⁸·t1²·t2⁴·jj²/(e0⁴·cc²·hb⁶·(1 + dd²)³). It is proportional to the eighth power of the transition dipole and to the square of the pump intensity. -/
theorem low_power_expression_scales_as_eighth_power_of_dipole (mux hb t1 t2 kk nn ll e0 cc jj dd asy Isy ssy : ℝ) (hmux : 0 < mux) (hhb : 0 < hb)
    (ht1 : 0 < t1) (ht2 : 0 < t2) (hkk : 0 < kk) (hnn : 0 < nn) (hll : 0 < ll) (he0 : 0 < e0)
    (hcc : 0 < cc) (hjj : 0 < jj) (hne : (1 + dd ^ 2) ^ 3 ≠ 0)
    (hne1 : e0 ^ 4 * cc ^ 2 * hb ^ 6 * (1 + dd ^ 2) ^ 3 ≠ 0)
    (easy : asy = kk * nn * mux ^ 2 * t2 / (2 * e0 * hb))
    (eIsy : Isy = e0 * cc * hb ^ 2 / (2 * mux ^ 2 * t1 * t2)) (essy : ssy = jj / Isy) :
    4 * (asy * ll) ^ 2 * ssy ^ 2 / (1 + dd ^ 2) ^ 3 = 4 * kk ^ 2 * nn ^ 2 * ll ^ 2 * mux ^ 8 * t1 ^ 2 * t2 ^ 4 * jj ^ 2 / (e0 ^ 4 * cc ^ 2 * hb ^ 6 * (1 + dd ^ 2) ^ 3) := by
  subst essy eIsy easy
  field_simp

/-- The strong-saturation expression for the reflectivity, (asy·ll)²/(16·ssy), equals kk²·nn²·ll²·cc·mux²·t2/(128·e0·t1·jj). It is proportional to the square of the transition dipole and to the ratio t2/t1, and inversely proportional to the pump intensity. -/
theorem saturated_expression_scales_as_dipole_squared_over_intensity (mux hb t1 t2 kk nn ll e0 cc jj asy Isy ssy : ℝ) (hmux : 0 < mux) (hhb : 0 < hb)
    (ht1 : 0 < t1) (ht2 : 0 < t2) (hkk : 0 < kk) (hnn : 0 < nn) (hll : 0 < ll) (he0 : 0 < e0)
    (hcc : 0 < cc) (hjj : 0 < jj) (easy : asy = kk * nn * mux ^ 2 * t2 / (2 * e0 * hb))
    (eIsy : Isy = e0 * cc * hb ^ 2 / (2 * mux ^ 2 * t1 * t2)) (essy : ssy = jj / Isy) :
    (asy * ll) ^ 2 / (16 * ssy) = kk ^ 2 * nn ^ 2 * ll ^ 2 * cc * mux ^ 2 * t2 / (128 * e0 * t1 * jj) := by
  subst essy eIsy easy
  field_simp
  ring

end SaturationAndReflectivityInDegenerateFour
